import Mathlib

/-!
# Temperature dependence of homolysis against β-hydride elimination in triisobutylaluminium

A triisobutylaluminium monomer in the gas phase can lose an isobutyl group by β-hydride elimination, which releases isobutene, or by homolysis of an Al–C bond. Both steps are irreversible and first order in the monomer. Their rate constants k_b (elimination) and k_h (homolysis) follow the Arrhenius law with temperature-independent prefactors A_b, A_h and molar energies E_b, E_h, where E_h > E_b.

T is the absolute temperature, r0 = A_h/A_b is the ratio of the prefactors, and D = (E_h − E_b)/R is the difference of the molar energies divided by the gas constant R, so D has the unit of a temperature. The ratio of the rate constants is then k_h/k_b = r0·exp(−D/T). The symbol phi is the share of homolysis in the total rate, k_h/(k_b + k_h), at temperature T.
-/

open Real

namespace TemperatureDependenceOfHomolysisAgainstHydride

/-- The logarithm of the ratio of the homolysis rate constant to the elimination rate constant, ln r0 − D/T, has the derivative D/T² with respect to temperature. -/
theorem deriv_log_rate_ratio (D r0 T : ℝ) (hD : 0 < D) (hr0 : 0 < r0) (hT : 0 < T) :
    deriv (fun T ↦ log r0 - D / T) T = D / T ^ 2 := by
  have hder : HasDerivAt (fun T ↦ log r0 - D / T) _ T :=
    ((hasDerivAt_const _ D).fun_div (hasDerivAt_id' _) (by positivity)).const_sub (log r0)
  rw [hder.deriv]
  ring

/-- The derivative of the share of homolysis in the total rate with respect to temperature is phi·(1 − phi)·D/T². -/
theorem deriv_homolysis_share (D r0 T phi : ℝ) (hD : 0 < D) (hr0 : 0 < r0) (hT : 0 < T)
    (ephi : phi = r0 * exp ((-D) / T) / (1 + r0 * exp ((-D) / T))) :
    deriv (fun T ↦ r0 * exp ((-D) / T) / (1 + r0 * exp ((-D) / T))) T = phi * (1 - phi) * D / T ^ 2 := by
  subst ephi
  have hder : HasDerivAt (fun T ↦ r0 * exp ((-D) / T) / (1 + r0 * exp ((-D) / T))) _ T :=
    (((hasDerivAt_const _ (-D)).fun_div (hasDerivAt_id' _) (by positivity)).exp.const_mul r0).fun_div ((((hasDerivAt_const _ (-D)).fun_div (hasDerivAt_id' _) (by positivity)).exp.const_mul r0).const_add 1) (by positivity)
  rw [hder.deriv]
  field_simp
  ring

end TemperatureDependenceOfHomolysisAgainstHydride
